import Mathlib

/-!
# Charge neutrality in a semiconductor with two donor levels

A uniform semiconductor has non-interacting donors on hexagonal (h) and cubic (k) sites, each either neutral or singly positive. Acceptors are singly negative, holes are neglected, and the conduction electrons obey Boltzmann statistics in equilibrium at temperature T.

x is the conduction-electron density, Dh and Dk are the donor densities on the two site types, and Da is the acceptor density. xh and xk are the levels' characteristic densities (N_c/g)·exp(−E/(k_B·T)), with effective density of states N_c, level degeneracy g and binding energy E. All these densities are positive. The ionised fractions are xh/(x+xh) and xk/(x+xk).

Fs is the value of the charge-balance function
F(x) = x + Da − Dh·xh/(x+xh) − Dk·xk/(x+xk),
which vanishes at neutrality. Ps is the value of the neutrality polynomial
P(x) = (x+Da)(x+xh)(x+xk) − Dh·xh·(x+xk) − Dk·xk·(x+xh).
-/

open Real

namespace ChargeNeutralityInASemiconductorWith

/-- At positive electron density, the charge-balance function multiplied by (x + xh)(x + xk) equals the neutrality polynomial. -/
theorem clearing_denominators_gives_neutrality_polynomial (x xh xk Dh Dk Da Fs Ps : ℝ) (hx : 0 < x) (hxh : 0 < xh) (hxk : 0 < xk) (hDh : 0 < Dh)
    (hDk : 0 < Dk) (hDa : 0 < Da)
    (eFs : Fs = x + Da - Dh * xh / (x + xh) - Dk * xk / (x + xk))
    (ePs : Ps = (x + Da) * (x + xh) * (x + xk) - Dh * xh * (x + xk) - Dk * xk * (x + xh)) :
    (x + xh) * (x + xk) * Fs = Ps := by
  subst ePs eFs
  field_simp

/-- The neutrality polynomial is the cubic x³ + a·x² + b·x + c in the electron density, with a = Da + xh + xk, b = xh·xk + (Da − Dh)·xh + (Da − Dk)·xk and c = xh·xk·(Da − Dh − Dk). -/
theorem neutrality_polynomial_as_monic_cubic (x xh xk Dh Dk Da Ps : ℝ) (hx : 0 < x) (hxh : 0 < xh) (hxk : 0 < xk) (hDh : 0 < Dh)
    (hDk : 0 < Dk) (hDa : 0 < Da)
    (ePs : Ps = (x + Da) * (x + xh) * (x + xk) - Dh * xh * (x + xk) - Dk * xk * (x + xh)) :
    Ps = x ^ 3 + (Da + xh + xk) * x ^ 2 + (xh * xk + (Da - Dh) * xh + (Da - Dk) * xk) * x + xh * xk * (Da - Dh - Dk) := by
  subst ePs
  ring

/-- At x = −xh the neutrality polynomial takes the value Dh·xh·(xh − xk). -/
theorem neutrality_polynomial_at_neg_xh (xh xk Dh Dk Da : ℝ) (hxh : 0 < xh) (hxk : 0 < xk) (hDh : 0 < Dh) (hDk : 0 < Dk)
    (hDa : 0 < Da) :
    ((-xh) + Da) * ((-xh) + xh) * ((-xh) + xk) - Dh * xh * ((-xh) + xk) - Dk * xk * ((-xh) + xh) = Dh * xh * (xh - xk) := by
  ring

/-- At x = −xk the neutrality polynomial takes the value −Dk·xk·(xh − xk). -/
theorem neutrality_polynomial_at_neg_xk (xh xk Dh Dk Da : ℝ) (hxh : 0 < xh) (hxk : 0 < xk) (hDh : 0 < Dh) (hDk : 0 < Dk)
    (hDa : 0 < Da) :
    ((-xk) + Da) * ((-xk) + xh) * ((-xk) + xk) - Dh * xh * ((-xk) + xk) - Dk * xk * ((-xk) + xh) = (-Dk) * xk * (xh - xk) := by
  ring

/-- At positive electron density x, the derivative of the charge-balance function with respect to x is 1 + Dh·xh/(x + xh)² + Dk·xk/(x + xk)². -/
theorem charge_balance_derivative (x xh xk Dh Dk Da : ℝ) (hx : 0 < x) (hxh : 0 < xh) (hxk : 0 < xk) (hDh : 0 < Dh)
    (hDk : 0 < Dk) (hDa : 0 < Da) :
    deriv (fun x ↦ x + Da - Dh * xh / (x + xh) - Dk * xk / (x + xk)) x = 1 + Dh * xh / (x + xh) ^ 2 + Dk * xk / (x + xk) ^ 2 := by
  have hder : HasDerivAt (fun x ↦ x + Da - Dh * xh / (x + xh) - Dk * xk / (x + xk)) _ x :=
    (((hasDerivAt_id' _).add_const Da).fun_sub ((hasDerivAt_const _ (Dh * xh)).fun_div ((hasDerivAt_id' _).add_const xh) (by positivity))).fun_sub ((hasDerivAt_const _ (Dk * xk)).fun_div ((hasDerivAt_id' _).add_const xk) (by positivity))
  rw [hder.deriv]
  ring

/-- At zero electron density the charge-balance function equals the acceptor density minus the total donor density, Da − Dh − Dk. -/
theorem charge_balance_at_zero_electron_density (xh xk Dh Dk Da : ℝ) (hxh : 0 < xh) (hxk : 0 < xk) (hDh : 0 < Dh) (hDk : 0 < Dk)
    (hDa : 0 < Da) (hne : 0 + xh ≠ 0) (hne1 : 0 + xk ≠ 0) :
    0 + Da - Dh * xh / (0 + xh) - Dk * xk / (0 + xk) = Da - Dh - Dk := by
  field_simp
  ring

/-- Count the donors on cubic sites as two species, each of density Dk/2 and with the same characteristic density xk. The charge-balance function multiplied by all three denominators, (x + xh)(x + xk)², then equals (x + xk) times the neutrality polynomial. -/
theorem quartic_factors_when_cubic_sites_share_level (x xh xk Dh Dk Da Ps : ℝ) (hx : 0 < x) (hxh : 0 < xh) (hxk : 0 < xk) (hDh : 0 < Dh)
    (hDk : 0 < Dk) (hDa : 0 < Da)
    (ePs : Ps = (x + Da) * (x + xh) * (x + xk) - Dh * xh * (x + xk) - Dk * xk * (x + xh)) :
    (x + xh) * (x + xk) * (x + xk) * (x + Da - Dh * xh / (x + xh) - Dk / 2 * xk / (x + xk) - Dk / 2 * xk / (x + xk)) = (x + xk) * Ps := by
  subst ePs
  field_simp
  ring

/-- When both site types have the same characteristic density xh, the neutrality polynomial is the product of (x + xh) and the quadratic (x + Da)(x + xh) − (Dh + Dk)·xh. -/
theorem neutrality_polynomial_factors_for_single_level (x xh Dh Dk Da : ℝ) (hx : 0 < x) (hxh : 0 < xh) (hDh : 0 < Dh) (hDk : 0 < Dk)
    (hDa : 0 < Da) :
    (x + Da) * (x + xh) * (x + xh) - Dh * xh * (x + xh) - Dk * xh * (x + xh) = (x + xh) * ((x + Da) * (x + xh) - (Dh + Dk) * xh) := by
  ring

end ChargeNeutralityInASemiconductorWith
